import Mathlib

/-!
# Ground-state combination differences of linear molecules and symmetric tops

Absorption wavenumbers are upper minus ground-state term values. Lines P(j), Q(j), R(j) lead from angular momentum j to upper angular momentum J = j−1, j, j+1. T is an upper term value; Te, Tf are those of e and f levels. The assumed ground-state terms are

F(j) = Bj(j+1) − D[j(j+1)]² (linear molecule),
F(j,K) = Bj(j+1) + (A−B)K² − DJ·[j(j+1)]² − DJK·j(j+1)K² − DK·K⁴ (symmetric top).

B and A (figure axis) are rotational constants; D, DJ, DJK, DK are centrifugal distortion constants. K, K1, K2 are magnitudes of the axial angular momentum projection; x, xa are values of J+½. These variables are taken as positive reals.

The combination difference Δ₂F = R(J−1)−P(J+1) is d2s for the top; yl is Δ₂F/(4x) for the linear molecule. Fs is F(j,K), and Fs2 is F(j,K) with A+al, DK+be replacing A, DK.
-/

open Real

namespace GroundStateCombinationDifferencesOfLinear

/-- The square of the rotational factor at j = J+1 exceeds its square at j = J−1 by 8x³ + 6x. -/
theorem difference_of_squared_rotational_factors (x : ℝ) (hx : 0 < x) :
    (x ^ 2 + 3 / 4 + 2 * x) ^ 2 - (x ^ 2 + 3 / 4 - 2 * x) ^ 2 = 8 * x ^ 3 + 6 * x := by
  ring

/-- For two lines of a linear molecule with the same upper term value T, R(J−1) − P(J+1) = (4B − 6D)(J+½) − 8D(J+½)³, which does not contain T. -/
theorem linear_combination_difference (J B D T : ℝ) (hJ : 0 < J) (hB : 0 < B) (hD : 0 < D) (hT : 0 < T) :
    T - (B * (J - 1) * (J - 1 + 1) - D * ((J - 1) * (J - 1 + 1)) ^ 2) - (T - (B * (J + 1) * (J + 1 + 1) - D * ((J + 1) * (J + 1 + 1)) ^ 2)) = (4 * B - 6 * D) * (J + 1 / 2) - 8 * D * (J + 1 / 2) ^ 3 := by
  ring

/-- For a linear molecule, Δ₂F/(4x) is a straight line in x² with intercept B − 3D/2 and slope −2D. -/
theorem reduced_difference_linear_in_x_squared (x B D yl : ℝ) (hx : 0 < x) (hB : 0 < B) (hD : 0 < D)
    (eyl : yl = (B * (x + 1 / 2) * (x + 1 / 2 + 1) - D * ((x + 1 / 2) * (x + 1 / 2 + 1)) ^ 2 - (B * (x - 3 / 2) * (x - 3 / 2 + 1) - D * ((x - 3 / 2) * (x - 3 / 2 + 1)) ^ 2)) / (4 * x)) :
    yl = B - 3 * D / 2 - 2 * D * x ^ 2 := by
  subst eyl
  field_simp
  ring

/-- For a linear molecule at J+½ = xa, adding D(2xa² + 3/2) to Δ₂F/(4xa) gives the ground-state rotational constant B. -/
theorem rotational_constant_from_reduced_difference (xa B D : ℝ) (hxa : 0 < xa) (hB : 0 < B) (hD : 0 < D) :
    (B * (xa + 1 / 2) * (xa + 1 / 2 + 1) - D * ((xa + 1 / 2) * (xa + 1 / 2 + 1)) ^ 2 - (B * (xa - 3 / 2) * (xa - 3 / 2 + 1) - D * ((xa - 3 / 2) * (xa - 3 / 2 + 1)) ^ 2)) / (4 * xa) + D * (2 * xa ^ 2 + 3 / 2) = B := by
  field_simp
  ring

/-- For a symmetric top, the ground-state spacing F(J+1,K) − F(J−1,K) equals [4(B − DJK·K²) − 6·DJ](J+½) − 8·DJ·(J+½)³. -/
theorem symmetric_top_combination_difference (J B A DJ DJK DK K d2s : ℝ) (hJ : 0 < J) (hB : 0 < B) (hA : 0 < A) (hDJ : 0 < DJ)
    (hDJK : 0 < DJK) (hDK : 0 < DK) (hK : 0 < K)
    (ed2s : d2s = B * (J + 1) * (J + 1 + 1) + (A - B) * K ^ 2 - DJ * ((J + 1) * (J + 1 + 1)) ^ 2 - DJK * (J + 1) * (J + 1 + 1) * K ^ 2 - DK * K ^ 4 - (B * (J - 1) * (J - 1 + 1) + (A - B) * K ^ 2 - DJ * ((J - 1) * (J - 1 + 1)) ^ 2 - DJK * (J - 1) * (J - 1 + 1) * K ^ 2 - DK * K ^ 4)) :
    d2s = (4 * (B - DJK * K ^ 2) - 6 * DJ) * (J + 1 / 2) - 8 * DJ * (J + 1 / 2) ^ 3 := by
  subst ed2s
  ring

/-- For a symmetric top, the spacing F(J,K) − F(J−1,K), which is R(J−1) − Q(J) for lines of equal K with a common upper level, equals 2(B − DJK·K²)·J − 4·DJ·J³. -/
theorem symmetric_top_adjacent_level_spacing (J B A DJ DJK DK K : ℝ) (hJ : 0 < J) (hB : 0 < B) (hA : 0 < A) (hDJ : 0 < DJ)
    (hDJK : 0 < DJK) (hDK : 0 < DK) (hK : 0 < K) :
    B * J * (J + 1) + (A - B) * K ^ 2 - DJ * (J * (J + 1)) ^ 2 - DJK * J * (J + 1) * K ^ 2 - DK * K ^ 4 - (B * (J - 1) * (J - 1 + 1) + (A - B) * K ^ 2 - DJ * ((J - 1) * (J - 1 + 1)) ^ 2 - DJK * (J - 1) * (J - 1 + 1) * K ^ 2 - DK * K ^ 4) = 2 * (B - DJK * K ^ 2) * J - 4 * DJ * J ^ 3 := by
  ring

/-- The wavenumber of a line from the level (j,K) is unchanged when A is raised by al, DK is raised by be, and the upper term value is shifted by al·K² − be·K⁴. -/
theorem wavenumber_unchanged_by_compensated_axial_shift (j B T A DJ DJK DK K al be Fs Fs2 : ℝ) (hj : 0 < j) (hB : 0 < B) (hT : 0 < T)
    (hA : 0 < A) (hDJ : 0 < DJ) (hDJK : 0 < DJK) (hDK : 0 < DK) (hK : 0 < K) (hal : 0 < al)
    (hbe : 0 < be)
    (eFs : Fs = B * j * (j + 1) + (A - B) * K ^ 2 - DJ * (j * (j + 1)) ^ 2 - DJK * j * (j + 1) * K ^ 2 - DK * K ^ 4)
    (eFs2 : Fs2 = B * j * (j + 1) + (A + al - B) * K ^ 2 - DJ * (j * (j + 1)) ^ 2 - DJK * j * (j + 1) * K ^ 2 - (DK + be) * K ^ 4) :
    T + al * K ^ 2 - be * K ^ 4 - Fs2 = T - Fs := by
  subst eFs2 eFs
  ring

end GroundStateCombinationDifferencesOfLinear
